import Mathlib

/-!
# Electron sheet between oxide and silicon: energy denominators and field jump

A thin electron sheet lies at z = 0 between oxide (z < 0) and silicon (z > 0). A static potential varies along the sheet as cos(qx), with wavevector q.

The electrons have a parabolic, isotropic band: with in-plane mass ms, reduced Planck constant hb and wavevector components kx (along q) and ky, the energy is hb²(kx² + ky²)/(2·ms). The potential couples kx to kx + q and kx − q.

The charge on the sheet produces the electrostatic potential ph·cos(qx)·exp(−q|z|), where ph is its amplitude at the sheet. The absolute permittivities are e1 for the oxide and e2 for the silicon. The factor cos(qx) is left out of the field theorem.
-/

open Real

namespace ElectronSheetBetweenOxideAndSilicon

/-- The inverse energy differences from an electron state to the two states with kx shifted by +q and −q add up to 4·ms/(hb²(q² − 4kx²)), provided neither difference is zero. -/
theorem sum_of_inverse_energy_differences (ms hb q kx ky : ℝ) (hms : 0 < ms) (hhb : 0 < hb) (hq : 0 < q) (hkx : 0 < kx)
    (hky : 0 < ky)
    (hne : hb ^ 2 * ((kx + q) ^ 2 + ky ^ 2) / (2 * ms) - hb ^ 2 * (kx ^ 2 + ky ^ 2) / (2 * ms) ≠ 0)
    (hne1 : hb ^ 2 * ((kx - q) ^ 2 + ky ^ 2) / (2 * ms) - hb ^ 2 * (kx ^ 2 + ky ^ 2) / (2 * ms) ≠ 0)
    (hne2 : hb ^ 2 * (q ^ 2 - 4 * kx ^ 2) ≠ 0) :
    1 / (hb ^ 2 * ((kx + q) ^ 2 + ky ^ 2) / (2 * ms) - hb ^ 2 * (kx ^ 2 + ky ^ 2) / (2 * ms)) + 1 / (hb ^ 2 * ((kx - q) ^ 2 + ky ^ 2) / (2 * ms) - hb ^ 2 * (kx ^ 2 + ky ^ 2) / (2 * ms)) = 4 * ms / (hb ^ 2 * (q ^ 2 - 4 * kx ^ 2)) := by
  grind

/-- For a potential that decays as exp(−q|z|) on both sides of the sheet, the amplitude of the jump in normal electric displacement from oxide to silicon is ph·q·(e1 + e2). -/
theorem normal_displacement_jump_at_sheet (q e1 e2 ph : ℝ) (hq : 0 < q) (he1 : 0 < e1) (he2 : 0 < e2) (hph : 0 < ph) :
    e1 * deriv (fun z ↦ ph * exp (q * z)) 0 - e2 * deriv (fun z ↦ ph * exp ((-q) * z)) 0 = ph * q * (e1 + e2) := by
  have hder1 : HasDerivAt (fun z ↦ ph * exp (q * z)) _ 0 :=
    ((hasDerivAt_id' _).const_mul q).exp.const_mul ph
  have hder2 : HasDerivAt (fun z ↦ ph * exp ((-q) * z)) _ 0 :=
    ((hasDerivAt_id' _).const_mul (-q)).exp.const_mul ph
  rw [hder1.deriv, hder2.deriv]
  simp
  ring

end ElectronSheetBetweenOxideAndSilicon
